import Mathlib

/-!
# Two-point extrapolation of the plane-wave cutoff error of a correlation energy

The correlation energy per electron of a homogeneous electron system is computed with wave vectors up to a cutoff q (cutoff energy q²/2, atomic units). The cutoff error δ(q) is the converged energy minus the truncated one. Extrapolating from two cutoffs q1 and q2 on the assumption δ ∝ q⁻ᵖ leaves the residual error

R_p = (q2ᵖ δ(q2) − q1ᵖ δ(q1)) / (q2ᵖ − q1ᵖ).

In the random-phase approximation the leading error goes as q⁻³. With the adiabatic local-density exchange kernel (ALDA), δ(q) = A/q + B/q³ + … at large q. Here A is the coefficient of 1/q, equal to k_F/(3π²) with k_F the Fermi wave vector, and B is the coefficient of 1/q³. The second theorem assumes B > 0, whereas the ALDA value for a model of silicon's valence electrons is negative. The symbol s is the ratio q2/q1.
-/

open Real

namespace TwoPointExtrapolationOfThePlane

/-- For a cutoff error A/q with A > 0, extrapolation with p = 3 from two distinct positive cutoffs q1 and q2 = s·q1 leaves the residual (A/q2)·(1 − 1/(s² + s + 1)). -/
theorem inverse_cube_extrapolation_residual_of_inverse_cutoff_error (s A q1 : ℝ) (hs : 0 < s) (hA : 0 < A) (hq1 : 0 < q1) (hne : (s * q1) ^ 3 - q1 ^ 3 ≠ 0) :
    ((s * q1) ^ 3 * A / (s * q1) - q1 ^ 3 * A / q1) / ((s * q1) ^ 3 - q1 ^ 3) = A / (s * q1) * (1 - 1 / (s ^ 2 + s + 1)) := by
  grind

/-- For a cutoff error A/q + B/q³ with A > 0 and B > 0, extrapolation with p = 1 from two distinct positive cutoffs q1 and q2 leaves the residual −B(q1 + q2)/(q1²·q2²), which does not contain A. -/
theorem inverse_cutoff_extrapolation_cancels_leading_term (A B q1 q2 : ℝ) (hA : 0 < A) (hB : 0 < B) (hq1 : 0 < q1) (hq2 : 0 < q2)
    (hne : q2 - q1 ≠ 0) :
    (q2 * (A / q2 + B / q2 ^ 3) - q1 * (A / q1 + B / q1 ^ 3)) / (q2 - q1) = (-B) * (q1 + q2) / (q1 ^ 2 * q2 ^ 2) := by
  field_simp
  ring

end TwoPointExtrapolationOfThePlane
